import Mathlib

/-!
# Derivative and scaling of the erfc-screened exchange kernel

In a crystal described by a screened hybrid functional, exact exchange uses the interaction erfc(ωr)/r, in Hartree atomic units. Its Fourier transform at wave vector q ≠ 0, taken as given here, is the kernel v = 4π[1 − exp(−q²/(4ω²))]/q². The screening constant ω does not change with strain, whereas multiplying all lengths of the crystal by λ turns q into q/λ. The two identities below are steps in deriving and checking the trace of the screened exchange stress.

In the theorems, s is the squared wave vector q², w is the screening constant ω, and lm is the dilation factor λ. All three are positive.
-/

open Real

namespace DerivativeAndScalingOfTheErfc

/-- At fixed q² > 0, the derivative of the screened kernel with respect to the screening constant satisfies ω ∂v/∂ω = −(2π/ω²) exp(−q²/(4ω²)). -/
theorem screened_kernel_derivative_in_screening_constant (s w : ℝ) (hs : 0 < s) (hw : 0 < w) :
    w * deriv (fun w ↦ 4 * π * (1 - exp ((-s) / (4 * w ^ 2))) / s) w = (-2) * π / w ^ 2 * exp ((-s) / (4 * w ^ 2)) := by
  have hder : HasDerivAt (fun w ↦ 4 * π * (1 - exp ((-s) / (4 * w ^ 2))) / s) _ w :=
    ((((hasDerivAt_const _ (-s)).fun_div (((hasDerivAt_id' _).fun_pow 2).const_mul 4) (by positivity)).exp.const_sub 1).const_mul (4 * π)).div_const s
  rw [hder.deriv]
  field_simp
  ring

/-- The screened kernel at wave vector q/λ and screening constant ω equals λ² times the kernel at wave vector q and screening constant λω. -/
theorem screened_kernel_scaling_under_dilation (s w lm : ℝ) (hs : 0 < s) (hw : 0 < w) (hlm : 0 < lm) :
    4 * π * (1 - exp ((-(s / lm ^ 2)) / (4 * w ^ 2))) / (s / lm ^ 2) = lm ^ 2 * (4 * π * (1 - exp ((-s) / (4 * (lm * w) ^ 2))) / s) := by
  field_simp

end DerivativeAndScalingOfTheErfc
